import Mathlib

/-!
# Particle height and the edge of the particle-free layer over a heated wafer

Gas flows steadily down onto a heated horizontal wafer. At a small height y its upward velocity is −Bs·y², with Bs > 0 constant. Dilute particles of negligible inertia drift upward relative to the gas at a uniform velocity V, the thermophoretic speed minus the settling speed. Without diffusion, a particle's height obeys dy/dt = V − Bs·y², where t is time and yz > 0 is the height at t = 0. For V > 0 the particle's vertical velocity vanishes at yst = √(V/Bs), the thickness of the particle-free layer. With particle diffusivity D and an absorbing wafer, the steady concentration n has a gradient dn/dy proportional to exp[Φ(3x − x³)/2], where x = y/yst is the scaled height and Φ = 2V·yst/(3D). The theorems check algebra and calculus steps in this model.
-/

open Real

namespace ParticleHeightAndTheEdgeOf

/-- For t > 0, the height y(t) = yz/(1 + Bs·yz·t) satisfies dy/dt = −Bs·y², the equation of motion when thermophoresis and settling cancel. -/
theorem zero_drift_trajectory_solves_height_equation (t yz Bs : ℝ) (ht : 0 < t) (hyz : 0 < yz) (hBs : 0 < Bs) :
    deriv (fun t ↦ yz / (1 + Bs * yz * t)) t = (-Bs) * (yz / (1 + Bs * yz * t)) ^ 2 := by
  have hder : HasDerivAt (fun t ↦ yz / (1 + Bs * yz * t)) _ t :=
    (hasDerivAt_const _ yz).fun_div (((hasDerivAt_id' _).const_mul (Bs * yz)).const_add 1) (by positivity)
  rw [hder.deriv]
  field_simp
  ring

/-- The expression for the particle height under net upward drift, yst·(yz + yst·tanh(Bs·yst·t))/(yst + yz·tanh(Bs·yst·t)), equals yz at t = 0. -/
theorem upward_drift_trajectory_starts_at_initial_height (yz yst Bs : ℝ) (hyz : 0 < yz) (hyst : 0 < yst) (hBs : 0 < Bs)
    (hne : yst + yz * tanh (Bs * yst * 0) ≠ 0) :
    yst * (yz + yst * tanh (Bs * yst * 0)) / (yst + yz * tanh (Bs * yst * 0)) = yz := by
  simp only [Real.sinh_eq, Real.cosh_eq, Real.tanh_eq_sinh_div_cosh]
  field_simp
  ring

/-- For x > 0, the factor (3x − x³)/2 that multiplies Φ in the exponent of the concentration gradient equals 1 − 3(x − 1)²/2 − (x − 1)³/2, its exact expansion about the layer edge x = 1. -/
theorem concentration_gradient_exponent_expanded_about_layer_edge (x : ℝ) (hx : 0 < x) :
    (3 * x - x ^ 3) / 2 = 1 - 3 * (x - 1) ^ 2 / 2 - (x - 1) ^ 3 / 2 := by
  ring

end ParticleHeightAndTheEdgeOf
